import Mathlib

/-!
# SiH₄ Flux in a Blind Cylindrical Hole with a Reactive End Face

Polysilicon grows from SiH₄ in a hole of diameter d and depth L, closed at its lower end. Molecules collide only with the walls, react there with a small, constant probability s, and otherwise leave by the cosine law. The hole is long, transport is steady, the film is thin, and the end face receives the same flux per unit area as the side wall next to it.

The position x is the distance from the mouth divided by L. The flux onto the side wall, relative to that at the mouth, is modelled by

g(x) = (cosh(ph·(1 − x)) + be·sinh(ph·(1 − x))) / (cosh ph + be·sinh ph).

Here ph = (L/d)·√(3s) is the Thiele modulus, and be = √(3s)/4 describes uptake on the end face. Step coverage is the ratio of side-wall film thickness at the closed end to that at the mouth, which equals g(1).
-/

open Real

namespace SihFluxInABlindCylindrical

/-- At the mouth of the hole, x = 0, the relative flux g equals 1. -/
theorem relative_flux_at_mouth_eq_one (ph be : ℝ) (hph : 0 < ph) (hbe : 0 < be) :
    (cosh (ph * (1 - 0)) + be * sinh (ph * (1 - 0))) / (cosh ph + be * sinh ph) = 1 := by
  field_simp
  ring

/-- At the closed end, x = 1, the negative derivative of the relative flux g with respect to x equals be·ph times the relative flux there. -/
theorem relative_flux_satisfies_end_face_condition (ph be : ℝ) (hph : 0 < ph) (hbe : 0 < be) :
    -deriv (fun x ↦ (cosh (ph * (1 - x)) + be * sinh (ph * (1 - x))) / (cosh ph + be * sinh ph)) 1 = be * ph * ((cosh (ph * (1 - 1)) + be * sinh (ph * (1 - 1))) / (cosh ph + be * sinh ph)) := by
  have hder : HasDerivAt (fun x ↦ (cosh (ph * (1 - x)) + be * sinh (ph * (1 - x))) / (cosh ph + be * sinh ph)) _ 1 :=
    ((((hasDerivAt_id' _).const_sub 1).const_mul ph).cosh.fun_add ((((hasDerivAt_id' _).const_sub 1).const_mul ph).sinh.const_mul be)).div_const (cosh ph + be * sinh ph)
  rw [hder.deriv]
  simp
  ring

/-- The relative flux at the closed end, and with it the step coverage, is 1/(cosh ph + be·sinh ph). -/
theorem step_coverage_with_end_face_uptake (ph be : ℝ) (hph : 0 < ph) (hbe : 0 < be) :
    (cosh (ph * (1 - 1)) + be * sinh (ph * (1 - 1))) / (cosh ph + be * sinh ph) = 1 / (cosh ph + be * sinh ph) := by
  norm_num

end SihFluxInABlindCylindrical
